import Mathlib

/-!
# Time-step limit and scaling of a Lax–Friedrichs level-set scheme for ion-beam etching

An ion beam along z etches a solid with surface φ=0, φ increasing inward. Beam-facing surfaces with normal at angle th to z etch at rate Rt = R0·cos(th)·(1+b·sin²(th)), where R0, b are positive. Then ∂φ/∂t+H=0, with H = R0·pz·(1+b·px²/(px²+pz²)) for gradient (px, pz).

The Lax–Friedrichs step uses spacings dx, dz, time step dt, dissipation constants Ax, Az and central-difference gradient (pbx, pbz); Cn = dt·(Ax/dx+Az/dz). Old values of φ are u0 at the node, uE, uW at x±dx, and uS, uN at z±dz. Unew, Upert and Uarc are updated node values: unperturbed, with a checkerboard of amplitude amp, and at the bottom of a circular trench floor of radius rho.

With r = dz/dx and kap = 3√3/8, tau is the time-step limit 1/(Ax/dx+Az/dz) in units of dz/R0, for Ax = kap·b·R0 and Az = R0·(1+b). The crossover values of b and r are bone and rone.
-/

open Real

namespace TimeStepLimitAndScalingOf

/-- For the unit gradient (sin th, cos th) with th > 0, the expression for H equals the etch rate Rt. -/
theorem hamiltonian_at_unit_gradient_eq_etch_rate (b R0 th Rt : ℝ) (hb : 0 < b) (hR0 : 0 < R0) (hth : 0 < th)
    (hne : (sin th) ^ 2 + (cos th) ^ 2 ≠ 0) (eRt : Rt = R0 * cos th * (1 + b * (sin th) ^ 2)) :
    R0 * cos th * (1 + b * (sin th) ^ 2 / ((sin th) ^ 2 + (cos th) ^ 2)) = Rt := by
  subst eRt
  norm_num

/-- For a nonzero central-difference gradient, the derivative of the updated node value with respect to its old value u0 is 1 − Cn. -/
theorem centre_weight_eq_one_sub_courant_number (b R0 Ax Az dx dz dt u0 uE uW uS uN Cn : ℝ) (hb : 0 < b) (hR0 : 0 < R0) (hAx : 0 < Ax)
    (hAz : 0 < Az) (hdx : 0 < dx) (hdz : 0 < dz) (hdt : 0 < dt)
    (hne : ((uE - uW) / (2 * dx)) ^ 2 + ((uS - uN) / (2 * dz)) ^ 2 ≠ 0)
    (eCn : Cn = dt * (Ax / dx + Az / dz)) :
    deriv (fun u0 ↦ u0 - dt * (R0 * ((uS - uN) / (2 * dz)) * (1 + b * ((uE - uW) / (2 * dx)) ^ 2 / (((uE - uW) / (2 * dx)) ^ 2 + ((uS - uN) / (2 * dz)) ^ 2))) + dt * (Ax * (uE - 2 * u0 + uW) / (2 * dx) + Az * (uS - 2 * u0 + uN) / (2 * dz))) u0 = 1 - Cn := by
  subst eCn
  have hder : HasDerivAt (fun u0 ↦ u0 - dt * (R0 * ((uS - uN) / (2 * dz)) * (1 + b * ((uE - uW) / (2 * dx)) ^ 2 / (((uE - uW) / (2 * dx)) ^ 2 + ((uS - uN) / (2 * dz)) ^ 2))) + dt * (Ax * (uE - 2 * u0 + uW) / (2 * dx) + Az * (uS - 2 * u0 + uN) / (2 * dz))) _ u0 :=
    ((hasDerivAt_id' _).sub_const (dt * (R0 * ((uS - uN) / (2 * dz)) * (1 + b * ((uE - uW) / (2 * dx)) ^ 2 / (((uE - uW) / (2 * dx)) ^ 2 + ((uS - uN) / (2 * dz)) ^ 2))))).fun_add ((((((((hasDerivAt_id' _).const_mul 2).const_sub uE).add_const uW).const_mul Ax).div_const (2 * dx)).fun_add ((((((hasDerivAt_id' _).const_mul 2).const_sub uS).add_const uN).const_mul Az).div_const (2 * dz))).const_mul dt)
  rw [hder.deriv]
  ring

/-- For a nonzero central-difference gradient and the time step 1/(Ax/dx + Az/dz), the derivative of the updated node value with respect to u0 is zero. -/
theorem centre_weight_vanishes_at_time_step_limit (b R0 Ax Az dx dz u0 uE uW uS uN : ℝ) (hb : 0 < b) (hR0 : 0 < R0) (hAx : 0 < Ax)
    (hAz : 0 < Az) (hdx : 0 < dx) (hdz : 0 < dz)
    (hne : ((uE - uW) / (2 * dx)) ^ 2 + ((uS - uN) / (2 * dz)) ^ 2 ≠ 0) :
    deriv (fun u0 ↦ u0 - 1 / (Ax / dx + Az / dz) * (R0 * ((uS - uN) / (2 * dz)) * (1 + b * ((uE - uW) / (2 * dx)) ^ 2 / (((uE - uW) / (2 * dx)) ^ 2 + ((uS - uN) / (2 * dz)) ^ 2))) + 1 / (Ax / dx + Az / dz) * (Ax * (uE - 2 * u0 + uW) / (2 * dx) + Az * (uS - 2 * u0 + uN) / (2 * dz))) u0 = 0 := by
  have hder : HasDerivAt (fun u0 ↦ u0 - 1 / (Ax / dx + Az / dz) * (R0 * ((uS - uN) / (2 * dz)) * (1 + b * ((uE - uW) / (2 * dx)) ^ 2 / (((uE - uW) / (2 * dx)) ^ 2 + ((uS - uN) / (2 * dz)) ^ 2))) + 1 / (Ax / dx + Az / dz) * (Ax * (uE - 2 * u0 + uW) / (2 * dx) + Az * (uS - 2 * u0 + uN) / (2 * dz))) _ u0 :=
    ((hasDerivAt_id' _).sub_const (1 / (Ax / dx + Az / dz) * (R0 * ((uS - uN) / (2 * dz)) * (1 + b * ((uE - uW) / (2 * dx)) ^ 2 / (((uE - uW) / (2 * dx)) ^ 2 + ((uS - uN) / (2 * dz)) ^ 2))))).fun_add ((((((((hasDerivAt_id' _).const_mul 2).const_sub uE).add_const uW).const_mul Ax).div_const (2 * dx)).fun_add ((((((hasDerivAt_id' _).const_mul 2).const_sub uS).add_const uN).const_mul Az).div_const (2 * dz))).const_mul (1 / (Ax / dx + Az / dz)))
  rw [hder.deriv]
  field_simp
  ring

/-- With Ax = kap·b·R0, Az = R0·(1 + b) and dx = dz/r, the time step 1/(Ax/dx + Az/dz) in units of dz/R0 equals tau = 1/(1 + b + kap·b·r). -/
theorem dimensionless_time_step_limit (b r R0 dz kap tau : ℝ) (hb : 0 < b) (hr : 0 < r) (hR0 : 0 < R0) (hdz : 0 < dz)
    (ekap : kap = 3 * √3 / 8) (etau : tau = 1 / (1 + b + kap * b * r)) :
    R0 / dz / (kap * b * R0 / (dz / r) + R0 * (1 + b) / dz) = tau := by
  subst etau ekap
  field_simp
  ring

/-- With the crossover bone = 1/(1 + kap·r) in the strength of the angular dependence, the dimensionless time-step limit is tau = 1/(1 + b/bone). -/
theorem time_step_limit_in_terms_of_angular_crossover (b r kap bone tau : ℝ) (hb : 0 < b) (hr : 0 < r) (ekap : kap = 3 * √3 / 8)
    (ebone : bone = 1 / (1 + kap * r)) (etau : tau = 1 / (1 + b + kap * b * r)) :
    tau = 1 / (1 + b / bone) := by
  subst etau ebone ekap
  field_simp
  ring

/-- With the crossover rone = (1 + b)/(kap·b) in the cell shape, the dimensionless time-step limit is tau = 1/((1 + b)(1 + r/rone)). -/
theorem time_step_limit_in_terms_of_cell_shape_crossover (b r kap rone tau : ℝ) (hb : 0 < b) (hr : 0 < r) (ekap : kap = 3 * √3 / 8)
    (erone : rone = (1 + b) / (kap * b)) (etau : tau = 1 / (1 + b + kap * b * r)) :
    tau = 1 / ((1 + b) * (1 + r / rone)) := by
  subst etau erone ekap
  field_simp

/-- Raising the node's old value by amp and lowering its four neighbours by amp changes the updated node value by amp·(1 − 2·Cn). -/
theorem checkerboard_amplification_factor (b R0 Ax Az dx dz dt amp u0 uE uW uS uN Cn pbx pbz Unew Upert : ℝ) (hb : 0 < b)
    (hR0 : 0 < R0) (hAx : 0 < Ax) (hAz : 0 < Az) (hdx : 0 < dx) (hdz : 0 < dz) (hdt : 0 < dt)
    (hamp : 0 < amp) (hne : pbx ^ 2 + pbz ^ 2 ≠ 0)
    (hne1 : ((uE - amp - (uW - amp)) / (2 * dx)) ^ 2 + ((uS - amp - (uN - amp)) / (2 * dz)) ^ 2 ≠ 0)
    (eCn : Cn = dt * (Ax / dx + Az / dz)) (epbx : pbx = (uE - uW) / (2 * dx))
    (epbz : pbz = (uS - uN) / (2 * dz))
    (eUnew : Unew = u0 - dt * (R0 * pbz * (1 + b * pbx ^ 2 / (pbx ^ 2 + pbz ^ 2))) + dt * (Ax * (uE - 2 * u0 + uW) / (2 * dx) + Az * (uS - 2 * u0 + uN) / (2 * dz)))
    (eUpert : Upert = u0 + amp - dt * (R0 * ((uS - amp - (uN - amp)) / (2 * dz)) * (1 + b * ((uE - amp - (uW - amp)) / (2 * dx)) ^ 2 / (((uE - amp - (uW - amp)) / (2 * dx)) ^ 2 + ((uS - amp - (uN - amp)) / (2 * dz)) ^ 2))) + dt * (Ax * (uE - amp - 2 * (u0 + amp) + (uW - amp)) / (2 * dx) + Az * (uS - amp - 2 * (u0 + amp) + (uN - amp)) / (2 * dz))) :
    Upert - Unew = amp * (1 - 2 * Cn) := by
  subst eUpert eUnew epbz epbx eCn
  ring

/-- Take the values of φ at the lowest point of a circular trench floor to be 0 at the node, √(rho² + dx²) − rho at x ± dx, and ±dz at z ± dz. One step then gives the etch rate −Uarc/dt = R0 − Ax·(√(rho² + dx²) − rho)/dx, independent of dt. -/
theorem discrete_etch_rate_at_circular_trench_floor (b R0 Ax Az dx dz dt rho Uarc : ℝ) (hb : 0 < b) (hR0 : 0 < R0) (hAx : 0 < Ax)
    (hAz : 0 < Az) (hdx : 0 < dx) (hdz : 0 < dz) (hdt : 0 < dt) (hrho : 0 < rho)
    (hne : ((√(rho ^ 2 + dx ^ 2) - rho - (√(rho ^ 2 + dx ^ 2) - rho)) / (2 * dx)) ^ 2 + ((dz - (-dz)) / (2 * dz)) ^ 2 ≠ 0)
    (eUarc : Uarc = 0 - dt * (R0 * ((dz - (-dz)) / (2 * dz)) * (1 + b * ((√(rho ^ 2 + dx ^ 2) - rho - (√(rho ^ 2 + dx ^ 2) - rho)) / (2 * dx)) ^ 2 / (((√(rho ^ 2 + dx ^ 2) - rho - (√(rho ^ 2 + dx ^ 2) - rho)) / (2 * dx)) ^ 2 + ((dz - (-dz)) / (2 * dz)) ^ 2))) + dt * (Ax * (√(rho ^ 2 + dx ^ 2) - rho - 2 * 0 + (√(rho ^ 2 + dx ^ 2) - rho)) / (2 * dx) + Az * (dz - 2 * 0 + (-dz)) / (2 * dz))) :
    (-Uarc) / dt = R0 - Ax * (√(rho ^ 2 + dx ^ 2) - rho) / dx := by
  subst eUarc
  field_simp
  ring

end TimeStepLimitAndScalingOf
